import Mathlib

/-!
# Frequency dependence of one interband transition in the linear response of a crystal

Independent electrons in a real periodic potential, initially in their ground state and without scattering, are perturbed at angular frequency ω by an operator Y. At first order the occupations stay frozen. Each transition from an occupied state o to an empty state c of the same wavevector contributes −[Q/(Δ − ħω) + Q*/(Δ + ħω)] to the response of an observable X, where Q = X_oc Y_co and Δ = ε_c − ε_o. If X and Y have equal parity under time reversal, only Re Q survives the sum over wavevectors. When both are electron–ion couplings, the static part of the response enters the force constants, and the remainder adds an electronic inertia to the ions.

In the theorems, hb is ħ, ws is ω, Dl is the transition energy Δ, and Qs is Re Q. All four are taken real and positive.
-/

open Real

namespace FrequencyDependenceOfOneInterbandTransition

/-- For positive Re Q and nonzero denominators, the resonant and antiresonant terms of one transition, −[Re Q/(Δ − ħω) + Re Q/(Δ + ħω)], combine to −2Δ Re Q/(Δ² − ħ²ω²). -/
theorem resonant_and_antiresonant_terms_combine (hb ws Dl Qs : ℝ) (hhb : 0 < hb) (hws : 0 < ws) (hDl : 0 < Dl) (hQs : 0 < Qs)
    (hne : Dl - hb * ws ≠ 0) (hne1 : Dl ^ 2 - hb ^ 2 * ws ^ 2 ≠ 0) :
    -(Qs / (Dl - hb * ws) + Qs / (Dl + hb * ws)) = (-2) * Dl * Qs / (Dl ^ 2 - hb ^ 2 * ws ^ 2) := by
  field_simp
  ring

/-- Away from resonance, the factor Δ/(Δ² − ħ²ω²) of one transition equals its zero-frequency value 1/Δ plus the frequency-dependent remainder ħ²ω²/[Δ(Δ² − ħ²ω²)]. -/
theorem response_factor_splits_into_static_and_dynamic_parts (hb ws Dl : ℝ) (hhb : 0 < hb) (hws : 0 < ws) (hDl : 0 < Dl)
    (hne : Dl ^ 2 - hb ^ 2 * ws ^ 2 ≠ 0) (hne1 : Dl * (Dl ^ 2 - hb ^ 2 * ws ^ 2) ≠ 0) :
    Dl / (Dl ^ 2 - hb ^ 2 * ws ^ 2) = 1 / Dl + hb ^ 2 * ws ^ 2 / (Dl * (Dl ^ 2 - hb ^ 2 * ws ^ 2)) := by
  field_simp
  ring

end FrequencyDependenceOfOneInterbandTransition
